import Mathlib

/-!
# Drift and variance of the detector signal of a continuously monitored qubit

A qubit is monitored through a detector current I, which equals I₁ or I₂ in state |1⟩ or |2⟩, plus zero-mean Gaussian white noise ξ. Here dI = I₁ − I₂ is the current difference, taken positive. Sn is the one-sided noise spectral density, the same in both states, so ⟨ξ(t)ξ(t′)⟩ = (Sn/2) δ(t − t′). The measurement time is Tm = 2 Sn/dI², and dt is the length of a time interval.

The dimensionless result r is dI/Sn times the time integral of I − I₀, where I₀ = (I₁ + I₂)/2. In state |1⟩ the mean of I − I₀ is dI/2, and the noise integrated over the interval has variance (Sn/2) dt. The theorems are the algebraic steps that express the resulting mean and variance of the increment of r through Tm.
-/

open Real

namespace DriftAndVarianceOfTheDetector

/-- In state |1⟩, the mean increment of r over an interval dt, given by (dI/Sn)(dI/2) dt, equals dt/Tm. -/
theorem mean_increment_eq_dimensionless_interval (dI Sn dt Tm : ℝ) (hdI : 0 < dI) (hSn : 0 < Sn) (hdt : 0 < dt)
    (eTm : Tm = 2 * Sn / dI ^ 2) :
    dI / Sn * (dI / 2) * dt = dt / Tm := by
  subst eTm
  field_simp

/-- The variance of the increment of r over an interval dt in either basis state, given by (dI/Sn)² (Sn/2) dt, equals dt/Tm. -/
theorem increment_variance_eq_dimensionless_interval (dI Sn dt Tm : ℝ) (hdI : 0 < dI) (hSn : 0 < Sn) (hdt : 0 < dt)
    (eTm : Tm = 2 * Sn / dI ^ 2) :
    (dI / Sn) ^ 2 * (Sn / 2) * dt = dt / Tm := by
  subst eTm
  field_simp

end DriftAndVarianceOfTheDetector
